import Mathlib

/-!
# Widening and closure of a faceted pit in a growing GaN layer

A GaN layer grows with a flat basal surface containing a pit, whose two opposite facets are equally inclined and meet in a sharp bottom. The basal surface and the facets advance along their normals at constant speeds v_c and v_f. At facet angle A to the basal plane (in radians), the pit width w changes at the scaled rate (dw/dt)/(2v_c) = (cos A − r)/sin A, where r = v_f/v_c.

The symbol q is v_f/(v_c cos A). For q > 1 the pit closes after an added layer thickness of 1/(q − 1) times its initial depth. The symbol th is the facet angle at which the width stays constant, so that r = cos th. The symbol y is an angle: π/2 − A where the facets are compared with vertical walls, and A − th where they are compared with the balance angle.
-/

open Real

namespace WideningAndClosureOfAFaceted

/-- At fixed initial depth, the relative change of the closure thickness per relative change of q is −q/(q − 1). -/
theorem closure_thickness_relative_sensitivity (q : ℝ) (hq : 0 < q) (hne : q - 1 ≠ 0) :
    deriv (fun q ↦ 1 / (q - 1)) q * q * (q - 1) = (-q) / (q - 1) := by
  have hder : HasDerivAt (fun q ↦ 1 / (q - 1)) _ q :=
    (hasDerivAt_const _ 1).fun_div ((hasDerivAt_id' _).sub_const 1) hne
  rw [hder.deriv]
  field_simp
  ring

/-- At fixed speed ratio r, the derivative of the scaled width rate with respect to the facets' tilt away from the vertical is 1 at vertical facets. -/
theorem width_rate_slope_at_vertical_facets (r : ℝ) (hr : 0 < r) (hne : cos 0 ≠ 0) :
    deriv (fun y ↦ (sin y - r) / cos y) 0 = 1 := by
  have hder : HasDerivAt (fun y ↦ (sin y - r) / cos y) _ 0 :=
    ((hasDerivAt_id' _).sin.sub_const r).fun_div (hasDerivAt_id' _).cos (by positivity)
  rw [hder.deriv]
  norm_num

/-- With the speed ratio held at cos th, the derivative of the scaled width rate with respect to the facet angle is −1 at the balance angle th. -/
theorem width_rate_slope_at_balance_angle (th : ℝ) (hth : 0 < th) (hne : sin (th + 0) ≠ 0) :
    deriv (fun y ↦ (cos (th + y) - cos th) / sin (th + y)) 0 = -1 := by
  have hder : HasDerivAt (fun y ↦ (cos (th + y) - cos th) / sin (th + y)) _ 0 :=
    (((hasDerivAt_id' _).const_add th).cos.sub_const (cos th)).fun_div ((hasDerivAt_id' _).const_add th).sin (by positivity)
  rw [hder.deriv]
  field_simp
  ring

end WideningAndClosureOfAFaceted
